import Mathlib

/-!
# Redeposition of sputtered floor atoms on the walls of a long trench

An infinitely long trench of fixed shape has a flat floor and two vertical walls. The floor emits sputtered atoms with uniform flux Γ by the cosine law. They fly in straight lines and either stick to a wall or escape through the opening. The theorems start from two expressions that follow from these premises.

First, a is the aspect ratio, wall height divided by floor width. With lengths in units of the floor width, an atom leaving the floor at distance x from the left wall is captured by the walls with probability
c(x) = 1 − [x/√(x² + a²) + (1 − x)/√((1 − x)² + a²)]/2.

Second, ws is the floor width and y the height above the floor. The flux J arriving on a wall obeys
J(y)/Γ = (1 − y/√(ws² + y²))/2.
-/

open Real

namespace RedepositionOfSputteredFloorAtomsOn

/-- For aspect ratio a > 0, the expression for the capture probability c(x), evaluated at the foot of the left wall (x = 0), equals 1 − 1/(2√(1 + a²)). -/
theorem capture_probability_at_foot_of_wall (a : ℝ) (ha : 0 < a) (hne : √(0 ^ 2 + a ^ 2) ≠ 0) (hne1 : √((1 - 0) ^ 2 + a ^ 2) ≠ 0) :
    1 - (0 / √(0 ^ 2 + a ^ 2) + (1 - 0) / √((1 - 0) ^ 2 + a ^ 2)) / 2 = 1 - 1 / (2 * √(1 + a ^ 2)) := by
  ring

/-- For floor width ws > 0 and height y > 0, the derivative of the relative wall flux J(y)/Γ with respect to y equals −ws²/(2(√(ws² + y²))³). -/
theorem height_derivative_of_relative_wall_flux (y ws : ℝ) (hy : 0 < y) (hws : 0 < ws) :
    deriv (fun y ↦ (1 - y / √(ws ^ 2 + y ^ 2)) / 2) y = (-ws ^ 2) / (2 * (√(ws ^ 2 + y ^ 2)) ^ 3) := by
  have hder : HasDerivAt (fun y ↦ (1 - y / √(ws ^ 2 + y ^ 2)) / 2) _ y :=
    (((hasDerivAt_id' _).fun_div ((((hasDerivAt_id' _).fun_pow 2).const_add (ws ^ 2)).sqrt (by positivity)) (by positivity)).const_sub 1).div_const 2
  rw [hder.deriv]
  field_simp
  rw [Real.sq_sqrt (by positivity)]
  ring

end RedepositionOfSputteredFloorAtomsOn
